import Mathlib

/-!
# Inverse piezoelectric stress in a laterally clamped wurtzite barrier

A uniform wurtzite nitride barrier has its polar axis +c pointing out of its free top surface, while the substrate fixes its in-plane strains. The response is linear, and shear strains are zero. u1 and u2 are the in-plane strains, u3 is the vertical strain, and u is the common value of u1 and u2 under the clamp. Ez is the total electric field along +c. a11, a12, a13 and a33 are the elastic constants at constant field, p31 and p33 the piezoelectric stress constants, kap the permittivity at constant strain, and P0 the spontaneous polarisation along +c. Strain derivatives of the electric enthalpy density at fixed field are stresses. u3s is the vertical strain under the traction-free surface, and hred is the enthalpy density at u3s. The in-plane stress is then Y·u + g·Ez, with Y = a11 + a12 − 2·a13²/a33 and g = a13·p33/a33 − p31.
-/

open Real

namespace InversePiezoelectricStressInALaterally

/-- The derivative of the electric enthalpy density with respect to the in-plane strain u1 is the in-plane stress a11·u1 + a12·u2 + a13·u3 − p31·Ez. -/
theorem in_plane_stress_from_enthalpy (a11 a12 a13 a33 kap p31 p33 P0 Ez u1 u2 u3 : ℝ) (ha11 : 0 < a11) (ha12 : 0 < a12)
    (ha13 : 0 < a13) (ha33 : 0 < a33) (hkap : 0 < kap) :
    deriv (fun u1 ↦ a11 * (u1 ^ 2 + u2 ^ 2) / 2 + a12 * u1 * u2 + a13 * (u1 + u2) * u3 + a33 * u3 ^ 2 / 2 - (p31 * (u1 + u2) + p33 * u3) * Ez - kap * Ez ^ 2 / 2 - P0 * Ez) u1 = a11 * u1 + a12 * u2 + a13 * u3 - p31 * Ez := by
  have hder : HasDerivAt (fun u1 ↦ a11 * (u1 ^ 2 + u2 ^ 2) / 2 + a12 * u1 * u2 + a13 * (u1 + u2) * u3 + a33 * u3 ^ 2 / 2 - (p31 * (u1 + u2) + p33 * u3) * Ez - kap * Ez ^ 2 / 2 - P0 * Ez) _ u1 :=
    ((((((((((hasDerivAt_id' _).fun_pow 2).add_const (u2 ^ 2)).const_mul a11).div_const 2).fun_add (((hasDerivAt_id' _).const_mul a12).mul_const u2)).fun_add ((((hasDerivAt_id' _).add_const u2).const_mul a13).mul_const u3)).add_const (a33 * u3 ^ 2 / 2)).fun_sub (((((hasDerivAt_id' _).add_const u2).const_mul p31).add_const (p33 * u3)).mul_const Ez)).sub_const (kap * Ez ^ 2 / 2)).sub_const (P0 * Ez)
  rw [hder.deriv]
  ring

/-- The derivative of the electric enthalpy density with respect to the vertical strain u3 is the vertical stress a13·(u1 + u2) + a33·u3 − p33·Ez. -/
theorem vertical_stress_from_enthalpy (a11 a12 a13 a33 kap p31 p33 P0 Ez u1 u2 u3 : ℝ) (ha11 : 0 < a11) (ha12 : 0 < a12)
    (ha13 : 0 < a13) (ha33 : 0 < a33) (hkap : 0 < kap) :
    deriv (fun u3 ↦ a11 * (u1 ^ 2 + u2 ^ 2) / 2 + a12 * u1 * u2 + a13 * (u1 + u2) * u3 + a33 * u3 ^ 2 / 2 - (p31 * (u1 + u2) + p33 * u3) * Ez - kap * Ez ^ 2 / 2 - P0 * Ez) u3 = a13 * (u1 + u2) + a33 * u3 - p33 * Ez := by
  have hder : HasDerivAt (fun u3 ↦ a11 * (u1 ^ 2 + u2 ^ 2) / 2 + a12 * u1 * u2 + a13 * (u1 + u2) * u3 + a33 * u3 ^ 2 / 2 - (p31 * (u1 + u2) + p33 * u3) * Ez - kap * Ez ^ 2 / 2 - P0 * Ez) _ u3 :=
    ((((((hasDerivAt_id' _).const_mul (a13 * (u1 + u2))).const_add (a11 * (u1 ^ 2 + u2 ^ 2) / 2 + a12 * u1 * u2)).fun_add ((((hasDerivAt_id' _).fun_pow 2).const_mul a33).div_const 2)).fun_sub ((((hasDerivAt_id' _).const_mul p33).const_add (p31 * (u1 + u2))).mul_const Ez)).sub_const (kap * Ez ^ 2 / 2)).sub_const (P0 * Ez)
  rw [hder.deriv]
  ring

/-- With both in-plane strains equal to u, the vertical stress, as the derivative of the enthalpy density with respect to u3, is zero at the vertical strain (p33·Ez − 2·a13·u)/a33. -/
theorem vertical_stress_zero_at_relaxed_strain (a11 a12 a13 a33 kap p31 p33 P0 Ez u u3s : ℝ) (ha11 : 0 < a11) (ha12 : 0 < a12)
    (ha13 : 0 < a13) (ha33 : 0 < a33) (hkap : 0 < kap)
    (eu3s : u3s = (p33 * Ez - 2 * a13 * u) / a33) :
    deriv (fun u3 ↦ a11 * (u ^ 2 + u ^ 2) / 2 + a12 * u * u + a13 * (u + u) * u3 + a33 * u3 ^ 2 / 2 - (p31 * (u + u) + p33 * u3) * Ez - kap * Ez ^ 2 / 2 - P0 * Ez) u3s = 0 := by
  subst eu3s
  have hder : HasDerivAt (fun u3 ↦ a11 * (u ^ 2 + u ^ 2) / 2 + a12 * u * u + a13 * (u + u) * u3 + a33 * u3 ^ 2 / 2 - (p31 * (u + u) + p33 * u3) * Ez - kap * Ez ^ 2 / 2 - P0 * Ez) _ ((p33 * Ez - 2 * a13 * u) / a33) :=
    ((((((hasDerivAt_id' _).const_mul (a13 * (u + u))).const_add (a11 * (u ^ 2 + u ^ 2) / 2 + a12 * u * u)).fun_add ((((hasDerivAt_id' _).fun_pow 2).const_mul a33).div_const 2)).fun_sub ((((hasDerivAt_id' _).const_mul p33).const_add (p31 * (u + u))).mul_const Ez)).sub_const (kap * Ez ^ 2 / 2)).sub_const (P0 * Ez)
  rw [hder.deriv]
  grind

/-- Inserting the vertical strain u3s into the enthalpy density of the clamped barrier gives Y·u² + 2·g·u·Ez − (kap + p33²/a33)·Ez²/2 − P0·Ez. -/
theorem reduced_enthalpy_eq (a11 a12 a13 a33 kap p31 p33 P0 Ez u Y g u3s hred : ℝ) (ha11 : 0 < a11) (ha12 : 0 < a12)
    (ha13 : 0 < a13) (ha33 : 0 < a33) (hkap : 0 < kap)
    (eY : Y = a11 + a12 - 2 * a13 ^ 2 / a33) (eg : g = a13 * p33 / a33 - p31)
    (eu3s : u3s = (p33 * Ez - 2 * a13 * u) / a33)
    (ehred : hred = a11 * (u ^ 2 + u ^ 2) / 2 + a12 * u * u + a13 * (u + u) * u3s + a33 * u3s ^ 2 / 2 - (p31 * (u + u) + p33 * u3s) * Ez - kap * Ez ^ 2 / 2 - P0 * Ez) :
    hred = Y * u ^ 2 + 2 * g * u * Ez - (kap + p33 ^ 2 / a33) * Ez ^ 2 / 2 - P0 * Ez := by
  subst ehred eu3s eg eY
  field_simp
  ring

/-- At zero field, the enthalpy density of the clamped barrier with a free top surface is Y·u², the elastic energy density. -/
theorem reduced_enthalpy_at_zero_field (a11 a12 a13 a33 kap p31 p33 P0 u Y : ℝ) (ha11 : 0 < a11) (ha12 : 0 < a12)
    (ha13 : 0 < a13) (ha33 : 0 < a33) (hkap : 0 < kap)
    (eY : Y = a11 + a12 - 2 * a13 ^ 2 / a33) :
    a11 * (u ^ 2 + u ^ 2) / 2 + a12 * u * u + a13 * (u + u) * ((p33 * 0 - 2 * a13 * u) / a33) + a33 * ((p33 * 0 - 2 * a13 * u) / a33) ^ 2 / 2 - (p31 * (u + u) + p33 * ((p33 * 0 - 2 * a13 * u) / a33)) * 0 - kap * 0 ^ 2 / 2 - P0 * 0 = Y * u ^ 2 := by
  subst eY
  field_simp
  ring

end InversePiezoelectricStressInALaterally
